import Mathlib

/-!
# Van Hove scenario: saddle-point energy and the isotope exponent

A two-dimensional BCS superconductor has a band saddle point at the chemical potential, giving the density of states N₀ ln(D/|ξ|) at energy ξ. A constant attraction V acts for |ξ| ≤ ħω < D, with ω ∝ 1/√M for ionic mass M. For k_BT_c ≪ ħω, the transition temperature has the closed form T₀ ∝ exp(−S₀), where S₀ = √(2/(N₀V) − σ² + L²), L = ln(D/ħω) and σ² ≈ 1.319 is a numerical constant.

Symbols: hb is ħ; kx, ky are wave-vector components measured from the saddle; ma, mb are the corresponding positive saddle masses; u, v are the sum and difference of ħ·kx/√(2ma) and ħ·ky/√(2mb). At temperature T, x = ξ/(2k_BT) and Ys = D/(2k_BT). Ms is M. The mass-independent constants are Ds = D, Ks = 2/(N₀V) − σ² and ws = ħω√M.
-/

open Real

namespace VanHoveScenarioSaddlePointEnergy

/-- For positive u and v, the saddle-point energy ħ²kx²/(2ma) − ħ²ky²/(2mb) at kx = √(2ma)(u + v)/(2ħ) and ky = √(2mb)(u − v)/(2ħ) equals the product uv. -/
theorem saddle_energy_factorises (u v ma mb hb kx ky : ℝ) (hu : 0 < u) (hv : 0 < v) (hma : 0 < ma) (hmb : 0 < mb)
    (hhb : 0 < hb) (ekx : kx = √(2 * ma) * (u + v) / (2 * hb))
    (eky : ky = √(2 * mb) * (u - v) / (2 * hb)) :
    hb ^ 2 * kx ^ 2 / (2 * ma) - hb ^ 2 * ky ^ 2 / (2 * mb) = u * v := by
  subst eky ekx
  grind

/-- For positive x and Ys, the factor ln(Ys/x)/x, which multiplies tanh x in the equation for T_c, is the derivative of −½ ln²(Ys/x) with respect to x. -/
theorem log_weight_is_derivative_of_neg_half_log_squared (x Ys : ℝ) (hx : 0 < x) (hYs : 0 < Ys) :
    deriv (fun x ↦ (-(log (Ys / x)) ^ 2) / 2) x = log (Ys / x) / x := by
  have hder : HasDerivAt (fun x ↦ (-(log (Ys / x)) ^ 2) / 2) _ x :=
    ((((hasDerivAt_const _ Ys).fun_div (hasDerivAt_id' _) (by positivity)).log (by positivity)).fun_pow 2).fun_neg.div_const 2
  rw [hder.deriv]
  field_simp
  ring

/-- For positive Ds, Ks, Ms and ws, with L = ln(Ds√Ms/ws) and S₀ = √(Ks + L²), the isotope exponent of the closed form T₀, namely −Ms · d(−S₀)/dMs, equals L/(2S₀). -/
theorem closed_form_isotope_exponent (Ds Ks Ms ws : ℝ) (hDs : 0 < Ds) (hKs : 0 < Ks) (hMs : 0 < Ms) (hws : 0 < ws)
    (hne : 2 * √(Ks + (log (Ds * √Ms / ws)) ^ 2) ≠ 0) :
    (-Ms) * deriv (fun Ms ↦ -√(Ks + (log (Ds * √Ms / ws)) ^ 2)) Ms = log (Ds * √Ms / ws) / (2 * √(Ks + (log (Ds * √Ms / ws)) ^ 2)) := by
  have hder : HasDerivAt (fun Ms ↦ -√(Ks + (log (Ds * √Ms / ws)) ^ 2)) _ Ms :=
    ((((((((hasDerivAt_id' _).sqrt (by positivity)).const_mul Ds).div_const ws).log (by positivity)).fun_pow 2).const_add Ks).sqrt (by positivity)).fun_neg
  rw [hder.deriv]
  field_simp
  rw [Real.sq_sqrt (by positivity)]
  ring

end VanHoveScenarioSaddlePointEnergy
